import Mathlib

/-!
# Step heights of crossed mirror gratings from diffraction ratios: error formulas

A mirror carries two crossed half-duty binary gratings whose heights add. In a scalar model at normal incidence with uniform reflectance, the ratio of zero-order power to a grating's first-order power is Q = (π²/4)cot²(2πh/λ), with h its step height and λ the wavelength. For 0 < h < λ/2 and Q > 0, this gives h = λ/4 ± (λ/2π)arctan q, where q = (2/π)√Q. To first order, a relative standard error ε in Q gives the height error (λ/4π)εq/(1+q²).

In the first theorem, L is λ and z is Q. In the second, z is q. In the third, sa and sb are the standard errors of two independent measurements of one height at wavelengths A and B; their mean with weights w and 1 − w has variance w²sa² + (1 − w)²sb². All of L, z, sa and sb are positive.
-/

open Real

namespace StepHeightsOfCrossedMirrorGratings

/-- The derivative of the height offset (λ/2π)arctan q with respect to the power ratio Q, multiplied by Q, equals (λ/4π)q/(1+q²), where q = (2/π)√Q and q² = 4Q/π². -/
theorem height_offset_sensitivity_to_power_ratio (L z : ℝ) (hL : 0 < L) (hz : 0 < z) :
    deriv (fun z ↦ L / (2 * π) * arctan (2 / π * √z)) z * z = L / (4 * π) * (2 / π * √z) / (1 + 4 * z / π ^ 2) := by
  have hder : HasDerivAt (fun z ↦ L / (2 * π) * arctan (2 / π * √z)) _ z :=
    (((hasDerivAt_id' _).sqrt (by positivity)).const_mul (2 / π)).arctan.const_mul (L / (2 * π))
  rw [hder.deriv]
  field_simp
  rw [Real.sq_sqrt (by positivity)]
  ring

/-- For q > 0, the factor q/(1+q²) in the height error has the derivative (1−q²)/(1+q²)² with respect to q. -/
theorem derivative_of_height_error_factor (z : ℝ) (hz : 0 < z) :
    deriv (fun z ↦ z / (1 + z ^ 2)) z = (1 - z ^ 2) / (1 + z ^ 2) ^ 2 := by
  have hder : HasDerivAt (fun z ↦ z / (1 + z ^ 2)) _ z :=
    (hasDerivAt_id' _).fun_div (((hasDerivAt_id' _).fun_pow 2).const_add 1) (by positivity)
  rw [hder.deriv]
  ring

/-- With the weight w = sb²/(sa² + sb²) on the height measured at wavelength A, the variance w²sa² + (1 − w)²sb² of the weighted mean equals 1/(1/sa² + 1/sb²). -/
theorem variance_of_inverse_variance_weighted_height (sa sb : ℝ) (hsa : 0 < sa) (hsb : 0 < sb) :
    (sb ^ 2 / (sa ^ 2 + sb ^ 2)) ^ 2 * sa ^ 2 + (1 - sb ^ 2 / (sa ^ 2 + sb ^ 2)) ^ 2 * sb ^ 2 = 1 / (1 / sa ^ 2 + 1 / sb ^ 2) := by
  field_simp
  ring

end StepHeightsOfCrossedMirrorGratings
